import Mathlib

/-!
# Formation energies and charge transition level of a point defect

A point defect in a crystal can take the charge states q and r, counted as the number of electrons removed from the neutral defect. The cell with the defect has total energy Tq in state q and Tp in state r; the cell without it has energy Tb. Making the defect adds n atoms of one species (negative if removed) from a reservoir at chemical potential mu. Removed electrons go to a reservoir at energy Ev + y, where Ev is the valence-band edge and y the Fermi level measured from it.

The formation energies are taken as Fq = Tq − Tb − n·mu + q·(Ev + y) and Fp = Tp − Tb − n·mu + r·(Ev + y). The transition level lev, also measured from the valence-band edge, is the value of Fq − Fp at y = 0, divided by r − q, with r ≠ q.
-/

open Real

namespace FormationEnergiesAndChargeTransitionLevel

/-- The derivative of the defect's formation energy with respect to the Fermi level is its charge state q. -/
theorem deriv_formation_energy_fermi_level_eq_charge (Tq Tb mu n Ev y q : ℝ) :
    deriv (fun y ↦ Tq - Tb - n * mu + q * (Ev + y)) y = q := by
  have hder : HasDerivAt (fun y ↦ Tq - Tb - n * mu + q * (Ev + y)) _ y :=
    (((hasDerivAt_id' _).const_add Ev).const_mul q).const_add (Tq - Tb - n * mu)
  rw [hder.deriv]
  ring

/-- When the Fermi level is at the transition level, the two charge states have equal formation energies. -/
theorem formation_energies_eq_at_transition_level (Tq Tp Tb mu n Ev q r lev : ℝ) (hne : r - q ≠ 0)
    (elev : lev = (Tq - Tb - n * mu + q * (Ev + 0) - (Tp - Tb - n * mu + r * (Ev + 0))) / (r - q)) :
    Tq - Tb - n * mu + q * (Ev + lev) = Tp - Tb - n * mu + r * (Ev + lev) := by
  subst elev
  field_simp
  ring

/-- The transition level equals the difference of the total energies of the two charge states, Tq − Tp, divided by r − q, minus the energy of the valence-band edge. -/
theorem transition_level_eq_total_energy_difference (Tq Tp Tb mu n Ev q r lev : ℝ) (hne : r - q ≠ 0)
    (elev : lev = (Tq - Tb - n * mu + q * (Ev + 0) - (Tp - Tb - n * mu + r * (Ev + 0))) / (r - q)) :
    lev = (Tq - Tp) / (r - q) - Ev := by
  subst elev
  field_simp
  ring

/-- The derivative of the transition level with respect to the chemical potential of the exchanged atoms is zero. -/
theorem deriv_transition_level_chemical_potential_eq_zero (Tq Tp Tb mu n Ev q r : ℝ) (hne : r - q ≠ 0) :
    deriv (fun mu ↦ (Tq - Tb - n * mu + q * (Ev + 0) - (Tp - Tb - n * mu + r * (Ev + 0))) / (r - q)) mu = 0 := by
  have hder : HasDerivAt (fun mu ↦ (Tq - Tb - n * mu + q * (Ev + 0) - (Tp - Tb - n * mu + r * (Ev + 0))) / (r - q)) _ mu :=
    (((((hasDerivAt_id' _).const_mul n).const_sub (Tq - Tb)).add_const (q * (Ev + 0))).fun_sub ((((hasDerivAt_id' _).const_mul n).const_sub (Tp - Tb)).add_const (r * (Ev + 0)))).div_const (r - q)
  rw [hder.deriv]
  ring

/-- The formation energy of state q minus that of state r equals the charge difference q − r times the distance of the Fermi level above the transition level. -/
theorem formation_energy_difference_eq_charge_difference_mul (Tq Tp Tb mu n Ev y q r Fp Fq lev : ℝ) (hne : r - q ≠ 0)
    (eFp : Fp = Tp - Tb - n * mu + r * (Ev + y)) (eFq : Fq = Tq - Tb - n * mu + q * (Ev + y))
    (elev : lev = (Tq - Tb - n * mu + q * (Ev + 0) - (Tp - Tb - n * mu + r * (Ev + 0))) / (r - q)) :
    Fq - Fp = (q - r) * (y - lev) := by
  subst elev eFq eFp
  field_simp
  ring

end FormationEnergiesAndChargeTransitionLevel
